import Mathlib

/-!
# Activity coefficients of a metal M and oxygen dissolved in a liquid metal

A liquid metal dissolves M and oxygen. Their contents x (M) and y (O) are masses in percent of the mass of solvent metal, and wM and wO are their molar masses. The Henrian activity coefficients f_M and f_O are taken from a model with a second-order term:

log₁₀ f_O = −aa·x + rr·x²
log₁₀ f_M = −aa·(wM/wO)·y + 2·rr·(wM/wO)·x·y

Here −aa is the first-order interaction coefficient of M on oxygen, and rr is the coefficient of x² in log₁₀ f_O; aa and rr are positive. ln10 is the natural logarithm of 10. The scaled contents are s = ln10·aa·x for M and v = ln10·aa·(wM/wO)·y for oxygen.
-/

open Real

namespace ActivityCoefficientsOfAMetalM

/-- In the model, wO times the derivative of log₁₀ f_M with respect to the oxygen content y equals wM times the derivative of log₁₀ f_O with respect to the M content x. -/
theorem reciprocity_of_activity_coefficients_with_second_order_term (x y aa rr wM wO : ℝ) (hx : 0 < x) (hy : 0 < y) (haa : 0 < aa) (hrr : 0 < rr)
    (hwM : 0 < wM) (hwO : 0 < wO) :
    wO * deriv (fun y ↦ (-aa) * wM / wO * y + 2 * rr * wM / wO * x * y) y = wM * deriv (fun x ↦ (-aa) * x + rr * x ^ 2) x := by
  have hder1 : HasDerivAt (fun y ↦ (-aa) * wM / wO * y + 2 * rr * wM / wO * x * y) _ y :=
    ((hasDerivAt_id' _).const_mul ((-aa) * wM / wO)).fun_add ((hasDerivAt_id' _).const_mul (2 * rr * wM / wO * x))
  have hder2 : HasDerivAt (fun x ↦ (-aa) * x + rr * x ^ 2) _ x :=
    ((hasDerivAt_id' _).const_mul (-aa)).fun_add (((hasDerivAt_id' _).fun_pow 2).const_mul rr)
  rw [hder1.deriv, hder2.deriv]
  field_simp
  ring

/-- Written in the scaled contents s and v, the sum ln f_O + ln f_M of the model is −s − v + ρ·s² + 2ρ·s·v, with ρ = rr/(ln10·aa²). -/
theorem sum_of_ln_activity_coefficients_in_scaled_contents (s v aa rr wM wO ln10 : ℝ) (hs : 0 < s) (hv : 0 < v) (haa : 0 < aa) (hrr : 0 < rr)
    (hwM : 0 < wM) (hwO : 0 < wO) (hne : ln10 * aa ≠ 0) (hne1 : ln10 * aa * wM ≠ 0)
    (hne2 : ln10 * aa ^ 2 ≠ 0) (eln10 : ln10 = log 10) :
    ln10 * ((-aa) * (s / (ln10 * aa)) + rr * (s / (ln10 * aa)) ^ 2 + ((-aa) * wM / wO * (v * wO / (ln10 * aa * wM)) + 2 * rr * wM / wO * (s / (ln10 * aa)) * (v * wO / (ln10 * aa * wM)))) = (-s) - v + rr / (ln10 * aa ^ 2) * s ^ 2 + 2 * rr / (ln10 * aa ^ 2) * s * v := by
  subst eln10
  field_simp
  ring

end ActivityCoefficientsOfAMetalM
